import Mathlib

/-!
# Deflection of a template lifted at its edge

A flexible template adheres to a rigid wafer. One straight edge is raised, and a crack of length L separates the template from the wafer between the crack front and this edge. The template is a linearly elastic plate that bends with small slopes and without transverse shear strain. It is clamped at the crack front, and the lifted edge carries a normal force but no moment. Its weight is left out.

P is the edge force per unit width, D the bending stiffness per unit width, and d the height by which the edge is raised. The distance from the crack front towards the edge is x. Under the force P, the deflection at x is P(3Lx² − x³)/(6D). The symbol wd stands for the deflection at x written with the lift, d(3Lx² − x³)/(2L³).
-/

open Real

namespace DeflectionOfATemplateLiftedAt

/-- At the lifted edge, x = L, the deflection formula P(3Lx² − x³)/(6D) takes the value PL³/(3D). -/
theorem edge_deflection_from_edge_force (L D P : ℝ) (hL : 0 < L) (hD : 0 < D) (hP : 0 < P) :
    P * (3 * L * L ^ 2 - L ^ 3) / (6 * D) = P * L ^ 3 / (3 * D) := by
  ring

/-- With the edge force 3Dd/L³ inserted for P, the deflection formula P(3Lx² − x³)/(6D) becomes d(3Lx² − x³)/(2L³). -/
theorem deflection_from_edge_lift (x L d D wd : ℝ) (hx : 0 < x) (hL : 0 < L) (hd : 0 < d) (hD : 0 < D)
    (ewd : wd = d * (3 * L * x ^ 2 - x ^ 3) / (2 * L ^ 3)) :
    3 * D * d / L ^ 3 * (3 * L * x ^ 2 - x ^ 3) / (6 * D) = wd := by
  subst ewd
  field_simp
  ring

end DeflectionOfATemplateLiftedAt
